import Mathlib

/-!
# Arctangent and kernel identities behind Binet's second formula and the Stirling series

For x > 0, Binet's second formula equates the Stirling remainder μ(x) = ln Γ(x) − (x − ½) ln x + x − ½ ln 2π with 2∫₀^∞ arctan(t/x)/(e^(2πt) − 1) dt. The remainder is also the Laplace transform ∫₀^∞ φ(s)e^(−xs) ds of the kernel φ(s) = [1/(e^s − 1) − 1/s + ½]/s. This kernel has the partial-fraction expansion 2Σ 1/(s² + a²), summed over a = 2πm with integers m ≥ 1. Finite expansions of the arctangent or of these fractions lead to the Stirling series with an error bound.

Below, x is the argument of Γ, t is the integration variable of Binet's integral, u stands for t/x, s is the Laplace integration variable, and a stands for 2πm but may be any positive number. All five are real and positive.
-/

open Real

namespace ArctangentAndKernelIdentitiesBehindBinet

/-- For x > 0 and t > 0, the derivative of arctan(t/x) with respect to t is x/(x² + t²). -/
theorem deriv_arctan_div (x t : ℝ) (hx : 0 < x) (ht : 0 < t) :
    deriv (fun t ↦ arctan (t / x)) t = x / (x ^ 2 + t ^ 2) := by
  have hder : HasDerivAt (fun t ↦ arctan (t / x)) _ t :=
    ((hasDerivAt_id' _).div_const x).arctan
  rw [hder.deriv]
  field_simp

/-- For u > 0, the remainder arctan u − u after the first term of the arctangent series has the derivative −u²/(1 + u²) with respect to u. -/
theorem deriv_arctan_remainder_after_linear_term (u : ℝ) (hu : 0 < u) :
    deriv (fun u ↦ arctan u - u) u = (-u ^ 2) / (1 + u ^ 2) := by
  have hder : HasDerivAt (fun u ↦ arctan u - u) _ u :=
    (hasDerivAt_id' _).arctan.fun_sub (hasDerivAt_id' _)
  rw [hder.deriv]
  field_simp
  ring

/-- For u > 0, the remainder arctan u − u + u³/3 after the first two terms of the arctangent series has the derivative u⁴/(1 + u²) with respect to u. -/
theorem deriv_arctan_remainder_after_cubic_term (u : ℝ) (hu : 0 < u) :
    deriv (fun u ↦ arctan u - u + u ^ 3 / 3) u = u ^ 4 / (1 + u ^ 2) := by
  have hder : HasDerivAt (fun u ↦ arctan u - u + u ^ 3 / 3) _ u :=
    ((hasDerivAt_id' _).arctan.fun_sub (hasDerivAt_id' _)).fun_add (((hasDerivAt_id' _).fun_pow 3).div_const 3)
  rw [hder.deriv]
  field_simp
  ring

/-- For s > 0 with e^s − 1 ≠ 0, the kernel φ, written out explicitly, satisfies s²φ(s)(1 − e^(−s)) = (s/2)(1 + e^(−s)) − 1 + e^(−s). -/
theorem sq_mul_kernel_mul_one_sub_exp_neg (s : ℝ) (hs : 0 < s) (hne : exp s - 1 ≠ 0) :
    s * (1 / (exp s - 1) - 1 / s + 1 / 2) * (1 - exp (-s)) = s / 2 * (1 + exp (-s)) - 1 + exp (-s) := by
  simp only [Real.exp_add, Real.exp_sub, Real.exp_neg]
  field_simp
  ring

/-- For s > 0 and a > 0, the fraction 1/(s² + a²) equals the first two terms of its expansion in s², namely 1/a² − s²/a⁴, plus the exact remainder s⁴/[a⁴(s² + a²)]. -/
theorem partial_fraction_two_term_expansion (s a : ℝ) (hs : 0 < s) (ha : 0 < a) :
    1 / (s ^ 2 + a ^ 2) = 1 / a ^ 2 - s ^ 2 / a ^ 4 + s ^ 4 / (a ^ 4 * (s ^ 2 + a ^ 2)) := by
  field_simp
  ring

end ArctangentAndKernelIdentitiesBehindBinet
